import Mathlib

/-!
# Kisliuk's sticking law for nitrogen on tungsten

A nitrogen molecule striking a tungsten surface is trapped in a mobile precursor state with probability tr, over empty and filled sites alike. It then visits sites drawn at random until it is chemisorbed or desorbs. Each chemisorbed molecule fills one site and stays there; x is the filled fraction of the sites, constant during one molecule's walk. A visit to an empty site ends in chemisorption with probability c or in desorption with probability d; a visit to a filled site ends in desorption with probability f. Otherwise the molecule hops on. These probabilities do not depend on x. The sticking probability, that of a striking molecule ending up chemisorbed, is sx at coverage x and sx0 on the empty surface. The parameter kk stands for f/(c + d).
-/

open Real

namespace KisliukSStickingLawForNitrogen

/-- On the empty surface, the general formula for the sticking probability reduces to tr·c/(c + d). -/
theorem sticking_probability_at_zero_coverage (c d f tr sx0 : ℝ) (hc : 0 < c) (hd : 0 < d) (hf : 0 < f) (htr : 0 < tr)
    (hne : (1 - 0) * (c + d) + 0 * f ≠ 0)
    (esx0 : sx0 = tr * c * (1 - 0) / ((1 - 0) * (c + d) + 0 * f)) :
    sx0 = tr * c / (c + d) := by
  subst esx0
  ring

/-- The sticking probability at coverage x, divided by its value on the empty surface, is (1 − x)/(1 − x + K·x) with K = f/(c + d). -/
theorem kisliuk_relative_sticking_probability (x c d f tr sx sx0 : ℝ) (hx : 0 < x) (hc : 0 < c) (hd : 0 < d) (hf : 0 < f)
    (htr : 0 < tr) (hne : (1 - x) * (c + d) + x * f ≠ 0)
    (hne1 : (1 - 0) * (c + d) + 0 * f ≠ 0) (hne2 : sx0 ≠ 0)
    (hne3 : 1 - x + f / (c + d) * x ≠ 0)
    (esx : sx = tr * c * (1 - x) / ((1 - x) * (c + d) + x * f))
    (esx0 : sx0 = tr * c * (1 - 0) / ((1 - 0) * (c + d) + 0 * f)) :
    sx / sx0 = (1 - x) / (1 - x + f / (c + d) * x) := by
  subst esx0 esx
  field_simp
  ring

/-- The relative sticking probability of Kisliuk's law differs from the fraction of empty sites, 1 − x, by (1 − kk)·x·(1 − x)/(1 − x + kk·x). -/
theorem relative_sticking_minus_empty_fraction (x kk : ℝ) (hx : 0 < x) (hkk : 0 < kk) (hne : 1 - x + kk * x ≠ 0) :
    (1 - x) / (1 - x + kk * x) - (1 - x) = (1 - kk) * x * (1 - x) / (1 - x + kk * x) := by
  grind

/-- The derivative of the relative sticking probability with respect to the coverage x is −kk/(1 − x + kk·x)². -/
theorem deriv_relative_sticking_wrt_coverage (x kk : ℝ) (hx : 0 < x) (hkk : 0 < kk) (hne : 1 - x + kk * x ≠ 0)
    (hne1 : (1 - x + kk * x) ^ 2 ≠ 0) :
    deriv (fun x ↦ (1 - x) / (1 - x + kk * x)) x = (-kk) / (1 - x + kk * x) ^ 2 := by
  have hder : HasDerivAt (fun x ↦ (1 - x) / (1 - x + kk * x)) _ x :=
    ((hasDerivAt_id' _).const_sub 1).fun_div (((hasDerivAt_id' _).const_sub 1).fun_add ((hasDerivAt_id' _).const_mul kk)) hne
  rw [hder.deriv]
  ring

/-- The expression (1 − kk)·x − kk·ln(1 − x), to which the filling time at constant flux is proportional, has the derivative (1 − x + kk·x)/(1 − x) with respect to the coverage x. This is the reciprocal of the relative sticking probability. -/
theorem deriv_filling_time_expression_wrt_coverage (x kk : ℝ) (hx : 0 < x) (hkk : 0 < kk) (hne : 1 - x ≠ 0) :
    deriv (fun x ↦ (1 - kk) * x - kk * log (1 - x)) x = (1 - x + kk * x) / (1 - x) := by
  have hder : HasDerivAt (fun x ↦ (1 - kk) * x - kk * log (1 - x)) _ x :=
    ((hasDerivAt_id' _).const_mul (1 - kk)).fun_sub ((((hasDerivAt_id' _).const_sub 1).log hne).const_mul kk)
  rw [hder.deriv]
  field_simp
  ring

end KisliukSStickingLawForNitrogen
